import Mathlib

/-!
# Surface acidity in a buffered diffusion layer during hydrogen evolution

Hydrogen evolves at an electrode covered by a stagnant diffusion layer containing H⁺, OH⁻, a weak acid HA and its base A⁻. The state is steady, migration is suppressed, and the acid–base reactions are at equilibrium throughout the layer. Solutions are ideal.

At the electrode surface, y is the concentration of H⁺ and cha that of HA. The diffusion coefficients are d1 for H⁺, d2 for OH⁻, dha for HA and da for A⁻. The acid dissociation constant of HA is ka, and k is the ionic product of water, so the surface concentrations of A⁻ and OH⁻ are ka·cha/y and k/y. B is the sum of the concentrations of HA and A⁻, each multiplied by its diffusion coefficient; it is uniform across the layer. kap stands for da·ka/dha.
-/

open Real

namespace SurfaceAcidityInABufferedDiffusion

/-- The surface concentration of HA times its diffusion coefficient equals the diffusion-weighted sum of HA and A⁻ at the surface, multiplied by y / (y + da·ka/dha). Here the concentration of A⁻ is given by the acid equilibrium. -/
theorem weighted_acid_concentration_eq_buffer_sum_mul_fraction (y cha dha da ka : ℝ) (hy : 0 < y) (hcha : 0 < cha) (hdha : 0 < dha) (hda : 0 < da)
    (hka : 0 < ka) :
    dha * cha = (dha * cha + da * ka * cha / y) * y / (y + da * ka / dha) := by
  field_simp

/-- This is the derivative, with respect to the surface concentration of H⁺, of the diffusion-weighted combination "H⁺ minus OH⁻ plus HA" at the surface, with B and kap held constant. -/
theorem deriv_surface_acid_balance_wrt_proton_concentration (d1 d2 k y kap B : ℝ) (hd1 : 0 < d1) (hd2 : 0 < d2) (hk : 0 < k) (hy : 0 < y)
    (hkap : 0 < kap) (hB : 0 < B) :
    deriv (fun y ↦ d1 * y - d2 * k / y + B * y / (y + kap)) y = d1 + d2 * k / y ^ 2 + B * kap / (y + kap) ^ 2 := by
  have hder : HasDerivAt (fun y ↦ d1 * y - d2 * k / y + B * y / (y + kap)) _ y :=
    (((hasDerivAt_id' _).const_mul d1).fun_sub ((hasDerivAt_const _ (d2 * k)).fun_div (hasDerivAt_id' _) (by positivity))).fun_add (((hasDerivAt_id' _).const_mul B).fun_div ((hasDerivAt_id' _).add_const kap) (by positivity))
  rw [hder.deriv]
  ring

end SurfaceAcidityInABufferedDiffusion
